import Mathlib

/-!
# X-ray energy resolution of an avalanche diode with gain noise and amplifier noise

An X-ray photon of energy E, absorbed in a model silicon avalanche diode, creates nn ± ss primary carriers with equal probability: nn is their mean number, ss its standard deviation and p = ss²/nn the Fano factor. Each primary independently delivers 1 or 2m−1 electrons with equal probability, so m is the mean gain. The amplifier adds independent zero-mean noise of standard deviation sg electrons. The measured charge has mean m·nn and variance m²·ss² + nn·(m−1)² + sg². Its relative variance equals (ΔE/E)², where ΔE is the standard deviation of the energy estimate. For a general gain distribution with excess noise factor x (mean square gain divided by m²), (ΔE/E)² = (p+x−1)/nn + sg²/(m·nn)². Without gain, m = x = 1. These variance formulas are premises; the theorems are algebraic identities with all variables positive.
-/

open Real

namespace XRayEnergyResolutionOfAn

/-- For the two-valued gain, the variance of the measured charge divided by its squared mean equals (ss²/nn + (1 − 1/m)²)/nn plus the amplifier term sg²/(m·nn)², where ss²/nn is the Fano factor. -/
theorem relative_charge_variance_two_valued_gain (m nn ss sg : ℝ) (hm : 0 < m) (hnn : 0 < nn) (hss : 0 < ss) (hsg : 0 < sg) :
    (m ^ 2 * ss ^ 2 + nn * (m - 1) ^ 2 + sg ^ 2) / (m * nn) ^ 2 = (ss ^ 2 / nn + (1 - 1 / m) ^ 2) / nn + sg ^ 2 / (m * nn) ^ 2 := by
  field_simp

/-- A gain of 1 or 2m − 1 with equal probability has the excess noise factor 1 + (1 − 1/m)². -/
theorem excess_noise_factor_two_valued_gain (m : ℝ) (hm : 0 < m) :
    (1 + (2 * m - 1) ^ 2) / (2 * m ^ 2) = 1 + (1 - 1 / m) ^ 2 := by
  field_simp
  ring

/-- The value of (ΔE/E)² without gain minus its value with gain, multiplied by nn², equals the electronic variance removed, sg²·(1 − 1/m²), minus the multiplication variance added, nn·(x − 1). -/
theorem squared_resolution_without_gain_minus_with_gain (m nn sg p x : ℝ) (hm : 0 < m) (hnn : 0 < nn) (hsg : 0 < sg) (hp : 0 < p) (hx : 0 < x) :
    nn ^ 2 * (p / nn + sg ^ 2 / nn ^ 2 - ((p + x - 1) / nn + sg ^ 2 / (m * nn) ^ 2)) = sg ^ 2 * (1 - 1 / m ^ 2) - nn * (x - 1) := by
  field_simp
  ring

/-- For the two-valued gain, (ΔE/E)² equals the gain-independent part p/nn + sg²/(nn·(nn + sg²)) plus (nn + sg²)/nn² times the square of 1/m − nn/(nn + sg²). -/
theorem squared_resolution_completed_square_in_inverse_gain (m nn sg p : ℝ) (hm : 0 < m) (hnn : 0 < nn) (hsg : 0 < sg) (hp : 0 < p) :
    (p + (1 - 1 / m) ^ 2) / nn + sg ^ 2 / (m * nn) ^ 2 = p / nn + sg ^ 2 / (nn * (nn + sg ^ 2)) + (nn + sg ^ 2) / nn ^ 2 * (1 / m - nn / (nn + sg ^ 2)) ^ 2 := by
  field_simp
  ring

end XRayEnergyResolutionOfAn
